import Mathlib

/-!
# Relaxed height of an epitaxially strained crystal in a quadratic elastic model

A hexagonal crystal has its in-plane lattice constant fixed at μ times the unstrained value, while its height relaxes to λ times the unstrained value under pressure P. The energy is assumed quadratic in the Lagrangian strain, with elastic constants C13, C33 > 0. With q = μ² − 1, r = 2C13/C33 and p = P/C33, stationary enthalpy requires λ(λ₀² − λ²) = 2pμ², where λ₀ = √(1 − rq) is λ at P = 0. Under pull (P < 0) this reads x³ − x = Y, with x = λ/λ₀ and Y = −2pμ²/λ₀³.

In the first theorem, z = √(−rq) for in-plane compression, so λ₀ = √(1 + z²); w is the differentiation variable. In the second, z = Y^(1/3), and z + 1/(3z) approximates x for large Y.
-/

open Real

namespace RelaxedHeightOfAnEpitaxiallyStrained

/-- For z > 0, the ratio λ₀/z = √(1 + z²)/z has derivative −1/(z²√(1 + z²)) with respect to z. -/
theorem deriv_zero_pressure_height_over_z (z : ℝ) (hz : 0 < z) :
    deriv (fun w ↦ √(1 + w ^ 2) / w) z = (-1) / (z ^ 2 * √(1 + z ^ 2)) := by
  have hder : HasDerivAt (fun w ↦ √(1 + w ^ 2) / w) _ z :=
    ((((hasDerivAt_id' _).fun_pow 2).const_add 1).sqrt (by positivity)).fun_div (hasDerivAt_id' _) (by positivity)
  rw [hder.deriv]
  field_simp
  rw [Real.sq_sqrt (by positivity)]
  ring

/-- For a scaled pull Y = z³ > 0, inserting the approximate scaled height z + 1/(3z) for x in x³ − x gives exactly Y + 1/(27Y). -/
theorem residual_of_approximate_height_under_pull (z : ℝ) (hz : 0 < z) :
    (z + 1 / (3 * z)) ^ 3 - (z + 1 / (3 * z)) = z ^ 3 + 1 / (27 * z ^ 3) := by
  field_simp
  ring

end RelaxedHeightOfAnEpitaxiallyStrained
